import Mathlib

/-!
# Wetting film with a fluctuating interface: Gaussian exponent and sign change of the potential

A liquid film on a planar wall is bounded by an interface of stiffness Σ at height l. Its scaled height is x = κl, where 1/κ is the decay length of the attraction. In units of ΣΛ²/κ², with Λ the wavenumber cutoff, the starting potential is hw for x < 0 and −τe^(−x) + b·e^(−2x) for x > 0. Renormalization is taken to first order in the potential: shrinking lateral lengths by e^s averages the potential over a Gaussian in x of variance 2ws and multiplies it by e^(2s). Here w = k_BTκ²/(4πΣ) measures the strength of the fluctuations, and u = x/(2ws) is the height relative to the scale 2ws.
-/

open Real

namespace WettingFilmWithAFluctuatingInterface

/-- At the scaled height x = (1 + 2w)s, the exponent of e^(2s)·e^(−x²/(4ws)) per unit s is 2 − (1 + 2w)²/(4w). It equals −(1 − 2w)²/(4w). -/
theorem gaussian_exponent_at_weak_fluctuation_minimum (w : ℝ) (hw : 0 < w) :
    2 - (1 + 2 * w) ^ 2 / (4 * w) = (-(1 - 2 * w) ^ 2) / (4 * w) := by
  field_simp
  ring

/-- The attraction amplitude τ for which the leading large-s potential in the strong-fluctuation regime changes sign at u is (1 − u)(hw/u + b/(2 − u)). Its derivative with respect to u is −(hw/u² + b/(2 − u)²). -/
theorem deriv_attraction_at_potential_sign_change (b hw u : ℝ) (hb : 0 < b) (hhw : 0 < hw) (hu : 0 < u) (hne : 2 - u ≠ 0)
    (hne1 : (2 - u) ^ 2 ≠ 0) :
    deriv (fun u ↦ (1 - u) * (hw / u + b / (2 - u))) u = -(hw / u ^ 2 + b / (2 - u) ^ 2) := by
  have hder : HasDerivAt (fun u ↦ (1 - u) * (hw / u + b / (2 - u))) _ u :=
    ((hasDerivAt_id' _).const_sub 1).fun_mul (((hasDerivAt_const _ hw).fun_div (hasDerivAt_id' _) (by positivity)).fun_add ((hasDerivAt_const _ b).fun_div ((hasDerivAt_id' _).const_sub 2) hne))
  rw [hder.deriv]
  field_simp
  ring

end WettingFilmWithAFluctuatingInterface
